import Mathlib

/-!
# Carrier balance in a chalcogenide film with trap and direct recombination

A uniform chalcogenide film at fixed field has carrier density n, with equal electron and hole densities. Carriers are generated thermally at the rate g₀ per volume and by the field at the rate a·n. They recombine through saturable traps at the rate n/(τ(1 + n/nₛ)) and directly at the rate B·n². Here τ is the low-density trap lifetime and nₛ the density at which the traps saturate.

In the theorems, x = n/nₛ is the scaled density, A = aτ the scaled field-generation coefficient and b = B·nₛ·τ the scaled direct-recombination coefficient. The scaled thermal generation rate g₀τ/nₛ is written as s² or as k³, so s is its square root and k its cube root. The function phi0 = 1/(1 + x) − s²/x gives the steady-state value of A for trap recombination alone.
-/

open Real

namespace CarrierBalanceInAChalcogenideFilm

/-- The scaled net rate, thermal and field generation minus trap and direct recombination, equals x times the difference between A and the steady-state curve phi0 + b·x. -/
theorem net_generation_eq_density_mul_distance_from_steady_curve (x A b s phi0 : ℝ) (hx : 0 < x) (hA : 0 < A) (hb : 0 < b) (hs : 0 < s)
    (ephi0 : phi0 = 1 / (1 + x) - s ^ 2 / x) :
    s ^ 2 + A * x - x / (1 + x) - b * x ^ 2 = x * (A - (phi0 + b * x)) := by
  subst ephi0
  field_simp
  ring

/-- At the scaled density x = s/(1 − s), the steady-state curve phi0 for trap recombination alone has the value (1 − s)². -/
theorem trap_only_steady_curve_at_s_div_one_sub_s (s : ℝ) (hs : 0 < s) (hne : 1 + s / (1 - s) ≠ 0) (hne1 : 1 - s ≠ 0)
    (hne2 : s / (1 - s) ≠ 0) :
    1 / (1 + s / (1 - s)) - s ^ 2 / (s / (1 - s)) = (1 - s) ^ 2 := by
  field_simp
  ring

/-- The value of b at which the steady-state curve phi0 + b·x has zero slope in x is 1/(1 + x)² − k³/x². At the scaled density x = k/(1 − k), this expression equals (1 − k)³. -/
theorem zero_slope_direct_recombination_at_k_div_one_sub_k (k : ℝ) (hk : 0 < k) (hne : (1 + k / (1 - k)) ^ 2 ≠ 0) (hne1 : 1 - k ≠ 0)
    (hne2 : (k / (1 - k)) ^ 2 ≠ 0) :
    1 / (1 + k / (1 - k)) ^ 2 - k ^ 3 / (k / (1 - k)) ^ 2 = (1 - k) ^ 3 := by
  field_simp
  ring

end CarrierBalanceInAChalcogenideFilm
